import Mathlib

/-!
# Zinc saturation of GaAs at the Zn₃As₂ boundary

In GaAs, n zinc acceptors, each supplying one hole, randomly share the cation sites with m gallium atoms; x = n/(n+m). Zn₃As₂ is the sole competing phase, and the vapour is ideal. With carrier free energy f(x) per cell and η = f′/kT, the ZnAs chemical potential is μ = g₁+kT·ln(x)+f+(1−x)f′. At saturation and fixed temperature, the solubility exponent is s = dln(x)/dln(p), with p the As₄ pressure; it equals 1/[12x·d(μ/kT)/dx] = 1/[12(1+(1−x)x·dη/dx)].

The symbols a and b, assumed positive, vary in meaning. In the crystal's Gibbs energy, a = g₀/kT and b = g₁/kT, where g₀ belongs to a GaAs unit and g₁ to a ZnAs unit with its hole. At the phase boundary, a is the Gibbs energy per Zn₃As₂ formula unit and b the As₄ chemical potential. For fixed η, a = η and f = kT·a·x.
-/

open Real

namespace ZincSaturationOfGaasAtThe

/-- With one valence level per cell and the mixing entropy of acceptors and holes in Stirling form, the derivative of G/kT with respect to the zinc number n at fixed gallium number m is b + 2 ln(n/(n+m)). -/
theorem znas_chemical_potential_one_level_model (n m a b : ℝ) (hn : 0 < n) (hm : 0 < m) (ha : 0 < a) (hb : 0 < b) :
    deriv (fun n ↦ m * a + n * b + 2 * (n * log (n / (n + m)) + m * log (m / (n + m)))) n = b + 2 * log (n / (n + m)) := by
  have hder : HasDerivAt (fun n ↦ m * a + n * b + 2 * (n * log (n / (n + m)) + m * log (m / (n + m)))) _ n :=
    (((hasDerivAt_id' _).mul_const b).const_add (m * a)).fun_add ((((hasDerivAt_id' _).fun_mul (((hasDerivAt_id' _).fun_div ((hasDerivAt_id' _).add_const m) (by positivity)).log (by positivity))).fun_add ((((hasDerivAt_const _ m).fun_div ((hasDerivAt_id' _).add_const m) (by positivity)).log (by positivity)).const_mul m)).const_mul 2)
  rw [hder.deriv]
  field_simp
  ring

/-- The zinc chemical potential at the Zn₃As₂ boundary, (a − b/2)/3, plus a quarter of the As₄ chemical potential b equals a/3 + b/12. -/
theorem znas_chemical_potential_at_zn3as2_boundary (a b : ℝ) (ha : 0 < a) (hb : 0 < b) :
    (a - b / 2) / 3 + b / 4 = a / 3 + b / 12 := by
  ring

/-- For the one-level model, η = ln(x/(1−x)), the expression 1/[12(1 + (1−x)x·dη/dx)] for the solubility exponent equals 1/24. -/
theorem one_level_solubility_exponent_eq_one_over_24 (x : ℝ) (hx : 0 < x)
    (hne : 12 * (1 + (1 - x) * x * deriv (fun x ↦ log (x / (1 - x))) x) ≠ 0)
    (hne1 : 1 - x ≠ 0) :
    1 / (12 * (1 + (1 - x) * x * deriv (fun x ↦ log (x / (1 - x))) x)) = 1 / 24 := by
  have hder : HasDerivAt (fun x ↦ log (x / (1 - x))) _ x :=
    ((hasDerivAt_id' _).fun_div ((hasDerivAt_id' _).const_sub 1) hne1).log (by positivity)
  rw [hder.deriv]
  field_simp
  ring

/-- When the reduced hole chemical potential is fixed at η = a, so that (μ − g₁)/kT = ln x + ax + (1−x)a, the expression 1/[12x·d(μ/kT)/dx] for the solubility exponent equals 1/12. -/
theorem fixed_eta_solubility_exponent_eq_one_over_12 (a x : ℝ) (ha : 0 < a) (hx : 0 < x)
    (hne : 12 * x * deriv (fun x ↦ log x + a * x + (1 - x) * a) x ≠ 0) :
    1 / (12 * x * deriv (fun x ↦ log x + a * x + (1 - x) * a) x) = 1 / 12 := by
  have hder : HasDerivAt (fun x ↦ log x + a * x + (1 - x) * a) _ x :=
    (((hasDerivAt_id' _).log (by positivity)).fun_add ((hasDerivAt_id' _).const_mul a)).fun_add (((hasDerivAt_id' _).const_sub 1).mul_const a)
  rw [hder.deriv]
  field_simp
  ring

end ZincSaturationOfGaasAtThe
